import Mathlib

/-!
# Oxide voltage drops at opposite gate biases

An n+ polysilicon gate and a p-type silicon substrate enclose a charge-free oxide. Gate biases +Vs and −Vs invert and accumulate the substrate surface, respectively. The flat-band voltage is fb, the surface potential in inversion is si, and the size of the surface potential in accumulation is sa. The gate is depleted at +Vs, with potential drop sp, and has no drop at −Vs.

For the dependence on bias, fb, si and sa are held fixed, and U = Vs − fb − si is the voltage shared by gate and oxide at positive bias. A uniformly doped, fully depleted gate layer drops a·v², where v is the oxide drop and a = ε_ox²/(2·q·ε_s·N_g·t_ox²), with permittivities ε_ox (oxide) and ε_s (gate), elementary charge q, donor density N_g and oxide thickness t_ox. Then v + a·v² = U, with positive solution v = (√(1 + 4·a·U) − 1)/(2·a).
-/

open Real

namespace OxideVoltageDropsAtOppositeGate

/-- The signed oxide drops at gate biases +Vs and −Vs add up to −2·fb − si − sp + sa, in which Vs no longer appears explicitly. -/
theorem sum_of_signed_oxide_drops_at_opposite_biases (Vs fb si sp sa : ℝ) :
    Vs - fb - si - sp + ((-Vs) - fb + sa) = (-2) * fb - si - sp + sa := by
  ring

/-- At positive gate bias, the derivative of the oxide drop v with respect to U is 1/(1 + 2·a·v). -/
theorem deriv_oxide_drop_with_gate_depletion (a U : ℝ) (ha : 0 < a) (hU : 0 < U)
    (hne : 1 + 2 * a * ((√(1 + 4 * a * U) - 1) / (2 * a)) ≠ 0) :
    deriv (fun U ↦ (√(1 + 4 * a * U) - 1) / (2 * a)) U = 1 / (1 + 2 * a * ((√(1 + 4 * a * U) - 1) / (2 * a))) := by
  have hder : HasDerivAt (fun U ↦ (√(1 + 4 * a * U) - 1) / (2 * a)) _ U :=
    (((((hasDerivAt_id' _).const_mul (4 * a)).const_add 1).sqrt (by positivity)).sub_const 1).div_const (2 * a)
  rw [hder.deriv]
  grind

/-- The difference v − U, which equals the gap between the sizes of the two oxide drops up to a constant, has the derivative −r/(1 + r) with respect to U. Here r = √(1 + 4·a·U) − 1 is twice the ratio of the gate drop to the oxide drop at positive bias. -/
theorem deriv_oxide_drop_sub_shared_voltage (a U : ℝ) (ha : 0 < a) (hU : 0 < U) (hne : 1 + (√(1 + 4 * a * U) - 1) ≠ 0) :
    deriv (fun U ↦ (√(1 + 4 * a * U) - 1) / (2 * a) - U) U = (-(√(1 + 4 * a * U) - 1)) / (1 + (√(1 + 4 * a * U) - 1)) := by
  have hder : HasDerivAt (fun U ↦ (√(1 + 4 * a * U) - 1) / (2 * a) - U) _ U :=
    ((((((hasDerivAt_id' _).const_mul (4 * a)).const_add 1).sqrt (by positivity)).sub_const 1).div_const (2 * a)).fun_sub (hasDerivAt_id' _)
  rw [hder.deriv]
  field_simp
  ring

end OxideVoltageDropsAtOppositeGate
